import Mathlib

/-!
# Restoring current and switching delay of a memory cell near its critical current

A constant current I charges a memory-cell node of voltage v and constant capacitance C, while the transistors draw a restoring current i(v): C dv/dt = I − i(v). The model is i(v) = G v (1 − v/V)(1 − 2v/V), with conductance G and supply voltage V. Between v = 0 and V/2, i(v) has its maximum I_c at v = pst·V, and y is v/V − pst.

For I slightly above I_c, the voltage x measured from this maximum obeys dx/dt = a d + b x² to leading order. Here d = I − I_c, a = 1/C, and b is −1/(2C) times the second derivative of i with respect to v at the maximum. The time to pass the maximum approaches π/√(a b d) as d → 0, in the sense that their ratio tends to one.
-/

open Real

namespace RestoringCurrentAndSwitchingDelayOf

/-- In terms of the scaled voltage displacement y from pst, the restoring current divided by G V is 1/(6√3) − √3 y² + 2y³. -/
theorem scaled_restoring_current_about_maximum (y pst : ℝ) (epst : pst = (1 - 1 / √3) / 2) :
    (pst + y) * (1 - pst - y) * (1 - 2 * pst - 2 * y) = 1 / (6 * √3) - √3 * y ^ 2 + 2 * y ^ 3 := by
  subst epst
  grind

/-- The logarithm of the leading-order passage time π/√(a b d) has the derivative −1/(2d) with respect to the excess current d, at fixed a and b. -/
theorem deriv_log_passage_time_wrt_excess_current (a b d : ℝ) (ha : 0 < a) (hb : 0 < b) (hd : 0 < d) :
    deriv (fun d ↦ log (π / √(a * b * d))) d = (-1) / (2 * d) := by
  have hder : HasDerivAt (fun d ↦ log (π / √(a * b * d))) _ d :=
    ((hasDerivAt_const _ π).fun_div (((hasDerivAt_id' _).const_mul (a * b)).sqrt (by positivity)) (by positivity)).log (by positivity)
  rw [hder.deriv]
  field_simp
  rw [Real.sq_sqrt (by positivity)]
  ring

end RestoringCurrentAndSwitchingDelayOf
